import Mathlib

/-!
# Joule self-heating of a narrow metal line with boundary scattering

A metal line of cross-section A carries a fixed current density j and loses heat ΔT/R_th per unit length, where ΔT (xth) is its temperature rise above the substrate. Its resistivity is ρ = xrb·(1 + xab·ΔT) + xrs: xrb is the bulk resistivity at substrate temperature, xab the bulk temperature coefficient, xrs the temperature-independent surface and grain-boundary contribution. With ρ₀ = xrb + xrs, xr is ρ₀/xrb and xal = xab/xr is the line's temperature coefficient. xq = j²ρ₀AR_th is the rise without resistivity feedback; xu and xv both denote the loop gain xal·xq. xt is time since switch-on, and xtau = c_v·A·R_th (heat capacity per volume c_v). Axial conduction enters only for a line of length xL with both ends at substrate temperature, through xLam = √(κAR_th) (thermal conductivity κ). A, R_th, c_v and κ are constant.
-/

open Real

namespace JouleSelfHeatingOfANarrow

/-- Applying the bulk temperature coefficient to the whole resistivity xrb + xrs gives the line's resistivity plus the extra term xrs·xab·xth. -/
theorem bulk_coefficient_on_total_resistivity_adds_spurious_term (xrb xrs xab xth : ℝ) (hxrb : 0 < xrb) (hxrs : 0 < xrs) (hxab : 0 < xab) (hxth : 0 < xth) :
    (xrb + xrs) * (1 + xab * xth) = xrb * (1 + xab * xth) + xrs + xrs * xab * xth := by
  ring

/-- The temperature derivative of the line's resistivity, divided by ρ₀, equals the bulk temperature coefficient divided by the ratio ρ₀/xrb. -/
theorem line_coefficient_eq_bulk_coefficient_div_resistivity_ratio (xrb xrs xab xth : ℝ) (hxrb : 0 < xrb) (hxrs : 0 < xrs) (hxab : 0 < xab) (hxth : 0 < xth) :
    deriv (fun xth ↦ xrb * (1 + xab * xth) + xrs) xth / (xrb + xrs) = xab / ((xrb + xrs) / xrb) := by
  have hder : HasDerivAt (fun xth ↦ xrb * (1 + xab * xth) + xrs) _ xth :=
    ((((hasDerivAt_id' _).const_mul xab).const_add 1).const_mul xrb).add_const xrs
  rw [hder.deriv]
  field_simp

/-- At the rise ΔT = xq/(1 − xal·xq), with xal·xq ≠ 1, the resistivity factor 1 + xal·ΔT equals 1/(1 − xal·xq). -/
theorem resistivity_factor_at_steady_rise (xq xal : ℝ) (hxq : 0 < xq) (hxal : 0 < xal) (hne : 1 - xal * xq ≠ 0) :
    1 + xal * xq / (1 - xal * xq) = 1 / (1 - xal * xq) := by
  field_simp
  ring

/-- For xu ≠ 1 and positive times, the rise ΔT = xq/(1 − xu)·[1 − exp(−(1 − xu)·xt/xtau)] satisfies the heat balance xtau·dΔT/d(xt) = xq − (1 − xu)·ΔT. -/
theorem switch_on_transient_satisfies_heat_balance (xq xu xt xtau : ℝ) (hxq : 0 < xq) (hxu : 0 < xu) (hxt : 0 < xt) (hxtau : 0 < xtau)
    (hne : 1 - xu ≠ 0) :
    xtau * deriv (fun xt ↦ xq / (1 - xu) * (1 - exp ((-(1 - xu)) * xt / xtau))) xt = xq - (1 - xu) * xq / (1 - xu) * (1 - exp ((-(1 - xu)) * xt / xtau)) := by
  have hder : HasDerivAt (fun xt ↦ xq / (1 - xu) * (1 - exp ((-(1 - xu)) * xt / xtau))) _ xt :=
    ((((hasDerivAt_id' _).const_mul (-(1 - xu))).div_const xtau).exp.const_sub 1).const_mul (xq / (1 - xu))
  rw [hder.deriv]
  field_simp
  ring

/-- The ratio cosh[(x − xL/2)·√(1 − xv)/xLam] / cosh[xL·√(1 − xv)/(2·xLam)], which appears in the steady temperature profile of a finite line for xv < 1, equals 1 at the end with axial position x = 0. -/
theorem profile_cosh_ratio_eq_one_at_near_end (xL xLam xv : ℝ) (hxL : 0 < xL) (hxLam : 0 < xLam) (hxv : 0 < xv) :
    cosh ((0 - xL / 2) * √(1 - xv) / xLam) / cosh (xL * √(1 - xv) / (2 * xLam)) = 1 := by
  simp only [Real.sinh_eq, Real.cosh_eq, Real.tanh_eq_sinh_div_cosh]
  field_simp
  ring

/-- The same ratio of hyperbolic cosines in the steady temperature profile equals 1 at the other end, x = xL. -/
theorem profile_cosh_ratio_eq_one_at_far_end (xL xLam xv : ℝ) (hxL : 0 < xL) (hxLam : 0 < xLam) (hxv : 0 < xv) :
    cosh ((xL - xL / 2) * √(1 - xv) / xLam) / cosh (xL * √(1 - xv) / (2 * xLam)) = 1 := by
  field_simp
  ring

/-- The rise xq/(1 − xr·xu), obtained by wrongly using the bulk coefficient, differs from the rise xq/(1 − xu) by the relative amount (xr − 1)·xu/(1 − xr·xu), provided the denominators are nonzero. -/
theorem relative_excess_of_rise_with_bulk_coefficient (xq xu xr : ℝ) (hxq : 0 < xq) (hxu : 0 < xu) (hxr : 0 < xr) (hne : xq / (1 - xu) ≠ 0)
    (hne1 : 1 - xr * xu ≠ 0) (hne2 : 1 - xu ≠ 0) :
    xq / (1 - xr * xu) / (xq / (1 - xu)) - 1 = (xr - 1) * xu / (1 - xr * xu) := by
  field_simp
  ring

end JouleSelfHeatingOfANarrow
